import Mathlib

/-!
# Ladder factors, a contact transformation and a moment of inertia for the K = 3 doublet of a C₃ᵥ top

A C₃ᵥ symmetric top has H = Bq − ΔJz² + εW + h₃X, with q = J(J+1), Δ = B − C (perpendicular minus axial rotational constant), W the anticommutator of Jz with J₊³+J₋³, and X = J₊⁶+J₋⁶. K is the signed axial projection. The squared element ⟨K+3|J₊³|K⟩² is P(K) = [q−K(K+1)][q−(K+1)(K+2)][q−(K+2)(K+3)]; PK is P(K), and PKm is P(−K).

For G = J₊³−J₋³, take as given [G,Jz²] = −3W and [G,W] = −6X+D, with D diagonal. Expand exp(sG) H exp(−sG) to second order, counting ε and s as first order and h₃ as second; W's coefficient becomes ε′ = ε+3Δs. The variables ee, dd, ss are ε, Δ, s.

In a methane model, three atoms of mass ma and an axial atom of mass mb occupy a regular tetrahedron's corners, at distance rr from a central carbon of mass mcen.
-/

open Real

namespace LadderFactorsAContactTransformationAnd

/-- The squared ladder element P(0), which connects K = 0 to K = 3, equals q(q − 2)(q − 6). -/
theorem ladder_factor_at_zero (q : ℝ) :
    (q - 0 * (0 + 1)) * (q - (0 + 1) * (0 + 2)) * (q - (0 + 2) * (0 + 3)) = q * (q - 2) * (q - 6) := by
  ring

/-- The squared ladder element P(−3), which connects K = −3 to K = 0, also equals q(q − 2)(q − 6). -/
theorem ladder_factor_at_minus_three (q : ℝ) :
    (q - (-3) * ((-3) + 1)) * (q - ((-3) + 1) * ((-3) + 2)) * (q - ((-3) + 2) * ((-3) + 3)) = q * (q - 2) * (q - 6) := by
  ring

/-- For positive ε, Δ and s, the second-order contributions to the coefficient of X, −6sε and −9Δs², sum to −(ε′² − ε²)/Δ. -/
theorem h3_shift_in_terms_of_transformed_epsilon (ee dd ss : ℝ) (hee : 0 < ee) (hdd : 0 < dd) (hss : 0 < ss) :
    ss * ee * (-6) - dd * ss ^ 2 / 2 * 18 = (-((ee + 3 * dd * ss) ^ 2 - ee ^ 2)) / dd := by
  field_simp
  ring

/-- For positive ε, Δ and s, the second-order contributions to the coefficient of D, sε and 3Δs²/2, sum to (ε′² − ε²)/(6Δ). -/
theorem diagonal_coefficient_in_terms_of_transformed_epsilon (ee dd ss : ℝ) (hee : 0 < ee) (hdd : 0 < dd) (hss : 0 < ss) :
    ss * ee - dd * ss ^ 2 / 2 * (-3) = ((ee + 3 * dd * ss) ^ 2 - ee ^ 2) / (6 * dd) := by
  field_simp
  ring

/-- In the methane model, the perpendicular moment of inertia about the carbon, minus the parallel-axis correction to the centre of mass, equals the axial moment 8·ma·rr²/3 plus rr²·μ·m₀/(m₀ + μ). Here μ = mb − ma and m₀ = mcen + 4·ma. -/
theorem perpendicular_moment_eq_axial_moment_plus_excess_mass_term (ma mb mcen rr : ℝ) (hma : 0 < ma) (hmb : 0 < mb) (hmcen : 0 < mcen) (hrr : 0 < rr)
    (hne : mcen + 4 * ma + mb - ma ≠ 0) :
    mb * rr ^ 2 + 3 * ma * (rr ^ 2 / 9 + 4 * rr ^ 2 / 9) - (mb * rr - ma * rr) ^ 2 / (mcen + 3 * ma + mb) = 8 * ma * rr ^ 2 / 3 + rr ^ 2 * (mb - ma) * (mcen + 4 * ma) / (mcen + 4 * ma + mb - ma) := by
  grind

end LadderFactorsAContactTransformationAnd
